import Mathlib

/-!
# Kondo scaling: running coupling and logarithmic conductance

A spin-1/2 moment on a quantum dot between two leads is coupled antiferromagnetically to the conduction electrons, with exchange constant J and local density of states ν per spin. The dimensionless coupling is g = νJ. Two formulas are taken as given: the running coupling g = 1/ln(D/k_BT_K) at half-bandwidth D, and the leading-order conductance G/G₀ = (3π²/16)/ln²(T/T_K) for temperatures T far above the Kondo temperature T_K. G₀ equals 2e²/h for symmetric coupling to the leads.

In the first theorem, dd is the half-bandwidth D and tt is the Kondo energy k_BT_K. In the second, x is the temperature T and tt is the Kondo temperature T_K itself. A derivative multiplied by its variable is the derivative with respect to the logarithm of that variable.
-/

open Real

namespace KondoScalingRunningCouplingAndLogarithmic

/-- The running coupling g = 1/ln(D/k_BT_K) satisfies the second-order flow equation dg/d ln D = −g². -/
theorem running_coupling_satisfies_flow_equation (dd tt : ℝ) (hdd : 0 < dd) (htt : 0 < tt) (hne : log (dd / tt) ≠ 0)
    (hne1 : (log (dd / tt)) ^ 2 ≠ 0) :
    dd * deriv (fun dd ↦ 1 / log (dd / tt)) dd = (-1) / (log (dd / tt)) ^ 2 := by
  have hder : HasDerivAt (fun dd ↦ 1 / log (dd / tt)) _ dd :=
    (hasDerivAt_const _ 1).fun_div (((hasDerivAt_id' _).div_const tt).log (by positivity)) hne
  rw [hder.deriv]
  field_simp
  ring

/-- The conductance G/G₀ = (3π²/16)/ln²(T/T_K) has the slope −(3π²/8)/ln³(T/T_K) with respect to ln T. -/
theorem conductance_slope_in_log_temperature (x tt : ℝ) (hx : 0 < x) (htt : 0 < tt) (hne : (log (x / tt)) ^ 2 ≠ 0)
    (hne1 : (log (x / tt)) ^ 3 ≠ 0) :
    x * deriv (fun x ↦ 3 * π ^ 2 / 16 / (log (x / tt)) ^ 2) x = (-3) * π ^ 2 / 8 / (log (x / tt)) ^ 3 := by
  have hder : HasDerivAt (fun x ↦ 3 * π ^ 2 / 16 / (log (x / tt)) ^ 2) _ x :=
    (hasDerivAt_const _ (3 * π ^ 2 / 16)).fun_div ((((hasDerivAt_id' _).div_const tt).log (by positivity)).fun_pow 2) hne
  rw [hder.deriv]
  grind

end KondoScalingRunningCouplingAndLogarithmic
